import Mathlib

/-!
# Silane diffusion and reaction in a porous indium oxide film

Silane diffuses from the outer face of an indium oxide film into straight cylindrical pores with a sealed end and is consumed at their walls. The state is steady, with Knudsen diffusion (coefficient D) and first-order consumption (rate constant k per pore volume).

In the first theorem, w is the pore length, x the distance from the outer face and q = √(k/D). The silane concentration relative to its value at the outer face is cosh(q(w − x))/cosh(qw).

In the second theorem, t is the absolute temperature and g = E_a/k_B, the activation energy of the wall reaction over the Boltzmann constant. The wall rate constant varies as exp(−g/t) and the mean molecular speed as √t. Pore length and radius are fixed, so −g/(2t) − log(t)/4 is the logarithm of the product qw, up to a constant.
-/

open Real

namespace SilaneDiffusionAndReactionInA

/-- The relative silane concentration cosh(q(w − x))/cosh(qw) has zero slope in x at the sealed end of the pore, x = w. -/
theorem concentration_gradient_zero_at_sealed_end (w q : ℝ) (hw : 0 < w) (hq : 0 < q) :
    deriv (fun x ↦ cosh (q * (w - x)) / cosh (q * w)) w = 0 := by
  have hder : HasDerivAt (fun x ↦ cosh (q * (w - x)) / cosh (q * w)) _ w :=
    (((hasDerivAt_id' _).const_sub w).const_mul q).cosh.div_const (cosh (q * w))
  rw [hder.deriv]
  norm_num

/-- The temperature times the temperature derivative of −g/(2t) − log(t)/4, the temperature-dependent part of log(qw), equals (g/t − 1/2)/2. -/
theorem log_temperature_derivative_of_log_qw (t g : ℝ) (ht : 0 < t) (hg : 0 < g) :
    t * deriv (fun t ↦ (-g) / (2 * t) - log t / 4) t = (g / t - 1 / 2) / 2 := by
  have hder : HasDerivAt (fun t ↦ (-g) / (2 * t) - log t / 4) _ t :=
    ((hasDerivAt_const _ (-g)).fun_div ((hasDerivAt_id' _).const_mul 2) (by positivity)).fun_sub (((hasDerivAt_id' _).log (by positivity)).div_const 4)
  rw [hder.deriv]
  field_simp
  ring

end SilaneDiffusionAndReactionInA
